import Mathlib

/-!
# Group size in Fowler sampling

A pixel with nondestructive readout is read v times at equal intervals during one ramp. Fowler sampling takes the average of the last u reads minus the average of the first u reads, with the two groups disjoint. The signal-to-noise ratio is the mean of this difference divided by its standard deviation.

Charge is collected at a constant mean rate, with linear response and no saturation; p is the mean charge gained between neighbouring reads. The reset level is the same in all reads of a ramp. Read noises are independent, with zero mean and standard deviation s per read. Both p and s are in electrons. Collection noise, where included, is that of a Poisson process independent of the read noise.

For derivatives, u is treated as continuous. In the comparisons of neighbouring group sizes, m is the whole number just below v/3, where v is not divisible by three.
-/

open Real

namespace GroupSizeInFowlerSampling

/-- With read noise alone, the squared signal-to-noise ratio is proportional to u(v − u)². The derivative of this factor with respect to the group size u is (v − u)(v − 3u). -/
theorem deriv_sq_snr_factor_read_noise_only (u v : ℝ) (hu : 0 < u) (hv : 0 < v) :
    deriv (fun u ↦ u * (v - u) ^ 2) u = (v - u) * (v - 3 * u) := by
  have hder : HasDerivAt (fun u ↦ u * (v - u) ^ 2) _ u :=
    (hasDerivAt_id' _).fun_mul (((hasDerivAt_id' _).const_sub v).fun_pow 2)
  rw [hder.deriv]
  ring

/-- For v = 3m + 1 reads, the factor u(v − u)² is larger at group size m than at group size m + 1, by exactly m. -/
theorem sq_snr_factor_difference_for_three_m_add_one_reads (m : ℝ) (hm : 0 < m) :
    m * (2 * m + 1) ^ 2 - (m + 1) * (2 * m) ^ 2 = m := by
  ring

/-- For v = 3m + 2 reads, the factor u(v − u)² is larger at group size m + 1 than at group size m, by exactly m + 1. -/
theorem sq_snr_factor_difference_for_three_m_add_two_reads (m : ℝ) (hm : 0 < m) :
    (m + 1) * (2 * m + 1) ^ 2 - m * (2 * m + 2) ^ 2 = m + 1 := by
  ring

/-- With read noise and collection noise both included, this gives the derivative, with respect to the group size u, of the squared signal-to-noise ratio divided by p². It holds where the denominator of that ratio is nonzero. -/
theorem deriv_sq_snr_div_sq_charge_with_collection_noise (u v s p : ℝ) (hu : 0 < u) (hv : 0 < v) (hs : 0 < s) (hp : 0 < p)
    (hne : 2 * s ^ 2 + p / 3 + p * u * (v - 4 * u / 3) ≠ 0)
    (hne1 : (2 * s ^ 2 + p / 3 + p * u * (v - 4 * u / 3)) ^ 2 ≠ 0) :
    deriv (fun u ↦ u * (v - u) ^ 2 / (2 * s ^ 2 + p / 3 + p * u * (v - 4 * u / 3))) u = (v - u) * ((2 * s ^ 2 + p / 3) * (v - 3 * u) - 2 * p / 3 * u ^ 2 * (v - 2 * u)) / (2 * s ^ 2 + p / 3 + p * u * (v - 4 * u / 3)) ^ 2 := by
  have hder : HasDerivAt (fun u ↦ u * (v - u) ^ 2 / (2 * s ^ 2 + p / 3 + p * u * (v - 4 * u / 3))) _ u :=
    ((hasDerivAt_id' _).fun_mul (((hasDerivAt_id' _).const_sub v).fun_pow 2)).fun_div ((((hasDerivAt_id' _).const_mul p).fun_mul ((((hasDerivAt_id' _).const_mul 4).div_const 3).const_sub v)).const_add (2 * s ^ 2 + p / 3)) hne
  rw [hder.deriv]
  ring

end GroupSizeInFowlerSampling
